import Mathlib

/-!
# Ligand-exchange dose time and mean etch rate in cyclic HfO₂ etching

An HfO₂ film is etched in cycles of fluorination, purge, ligand exchange and purge. Each fluorination restores the surface fluoride layer to the same saturated amount. Hafnium leaves the surface only during the ligand exchange, where the fluoride layer decays at a rate k times the amount still present, with k constant. The ligand-exchange dose lasts a time t, and the other steps together last a fixed time t₀.

In the theorems, x = kt is the dimensionless dose time and a = kt₀ the dimensionless duration of the other steps. The mean etch rate is k·E·(1 − exp(−x))/(x + a), where E is the oxide thickness that forms the saturated fluoride layer. The dose time with the highest mean rate satisfies exp(x) = 1 + x + a. The second theorem uses this condition to write a as exp(x) − 1 − x.
-/

open Real

namespace LigandExchangeDoseTimeAndMean

/-- The derivative of the scaled mean etch rate (1 − exp(−x))/(x + a) with respect to the dimensionless dose time x is exp(−x)·(1 + x + a − exp(x))/(x + a)². -/
theorem deriv_scaled_mean_etch_rate (x a : ℝ) (hx : 0 < x) (ha : 0 < a) :
    deriv (fun x ↦ (1 - exp (-x)) / (x + a)) x = exp (-x) * (1 + x + a - exp x) / (x + a) ^ 2 := by
  have hder : HasDerivAt (fun x ↦ (1 - exp (-x)) / (x + a)) _ x :=
    ((hasDerivAt_id' _).fun_neg.exp.const_sub 1).fun_div ((hasDerivAt_id' _).add_const a) (by positivity)
  rw [hder.deriv]
  simp only [Real.exp_add, Real.exp_sub, Real.exp_neg]
  field_simp
  ring

/-- If x is the optimal dimensionless dose time, so that a = exp(x) − 1 − x, then w = −exp(x) satisfies the Lambert equation w·exp(w) = −exp(−1 − a). -/
theorem optimal_dose_satisfies_lambert_equation (x : ℝ) (hx : 0 < x) :
    (-exp x) * exp (-exp x) = -exp ((-1) - (exp x - 1 - x)) := by
  simp only [Real.exp_add, Real.exp_sub, Real.exp_neg]
  field_simp

end LigandExchangeDoseTimeAndMean
